import Mathlib

/-!
# Internal-model PI tuning of a furnace zone with lag and dead time

A furnace heating zone is modelled as linear and time-invariant, with transfer function G = Ks·exp(−hs·ss)/(ts·ss + 1) from heater power to temperature. Here Ks is the gain, ts the lag time constant, hs the dead time and ss the Laplace variable, taken real in the theorems. A controller C acts with negative feedback, so the loop transfer function L = C·G gives the closed-loop response L/(1 + L). Internal-model tuning prescribes the response exp(−hs·ss)/(ls·ss + 1), with a chosen time constant ls, and uses the controller (ts·ss + 1)/[Ks·(ls·ss + 1 − exp(−hs·ss))].

At angular frequency ω, put ys = ω·ts. The lag factor 1/(1 + i·ys) has log-modulus −ln(1 + ys²)/2 and phase −arctan ys. At fixed ω, ys·d/dys is the derivative with respect to ln ts. All variables are positive.
-/

open Real

namespace InternalModelPiTuningOfA

/-- The loop transfer function L = exp(−hs·ss)/(ls·ss + 1 − exp(−hs·ss)) gives the closed-loop response L/(1 + L) = exp(−hs·ss)/(ls·ss + 1), provided the denominator of L and 1 + L are nonzero. -/
theorem internal_model_loop_gives_prescribed_response (ss hs ls : ℝ) (hss : 0 < ss) (hhs : 0 < hs) (hls : 0 < ls)
    (hne : 1 + exp ((-hs) * ss) / (ls * ss + 1 - exp ((-hs) * ss)) ≠ 0)
    (hne1 : ls * ss + 1 - exp ((-hs) * ss) ≠ 0) :
    exp ((-hs) * ss) / (ls * ss + 1 - exp ((-hs) * ss)) / (1 + exp ((-hs) * ss) / (ls * ss + 1 - exp ((-hs) * ss))) = exp ((-hs) * ss) / (ls * ss + 1) := by
  grind

/-- With exp(−hs·ss) replaced by 1 − hs·ss, the internal-model controller equals a proportional–integral (PI) controller with gain ts/(Ks·(ls + hs)) and integral time ts. -/
theorem linearised_dead_time_gives_pi_controller (ss Ks ts hs ls : ℝ) (hss : 0 < ss) (hKs : 0 < Ks) (hts : 0 < ts) (hhs : 0 < hs)
    (hls : 0 < ls) (hne : Ks * (ls * ss + 1 - (1 - hs * ss)) ≠ 0) :
    (ts * ss + 1) / (Ks * (ls * ss + 1 - (1 - hs * ss))) = ts / (Ks * (ls + hs)) * (1 + 1 / (ts * ss)) := by
  grind

/-- The PI controller with gain ts/(Ks·(ls + hs)) and integral time ts, multiplied by the transfer function of the zone with the same Ks, ts and hs, gives the loop transfer function exp(−hs·ss)/((ls + hs)·ss). -/
theorem pi_loop_is_integrator_with_dead_time (ss Ks ts hs ls : ℝ) (hss : 0 < ss) (hKs : 0 < Ks) (hts : 0 < ts) (hhs : 0 < hs)
    (hls : 0 < ls) :
    ts / (Ks * (ls + hs)) * (1 + 1 / (ts * ss)) * Ks * exp ((-hs) * ss) / (ts * ss + 1) = exp ((-hs) * ss) / ((ls + hs) * ss) := by
  field_simp

/-- The derivative of the lag factor's log-modulus −ln(1 + ys²)/2 with respect to ys, multiplied by ys, equals −ys²/(1 + ys²). -/
theorem lag_log_modulus_sensitivity (ys : ℝ) (hys : 0 < ys) :
    ys * deriv (fun ys ↦ (-log (1 + ys ^ 2)) / 2) ys = (-ys ^ 2) / (1 + ys ^ 2) := by
  have hder : HasDerivAt (fun ys ↦ (-log (1 + ys ^ 2)) / 2) _ ys :=
    ((((hasDerivAt_id' _).fun_pow 2).const_add 1).log (by positivity)).fun_neg.div_const 2
  rw [hder.deriv]
  ring

/-- The derivative of the lag factor's phase −arctan ys with respect to ys, multiplied by ys, equals −ys/(1 + ys²). -/
theorem lag_phase_sensitivity (ys : ℝ) (hys : 0 < ys) :
    ys * deriv (fun ys ↦ -arctan ys) ys = (-ys) / (1 + ys ^ 2) := by
  have hder : HasDerivAt (fun ys ↦ -arctan ys) _ ys :=
    (hasDerivAt_id' _).arctan.fun_neg
  rw [hder.deriv]
  ring

end InternalModelPiTuningOfA
